import Mathlib

/-!
# Two ideal bosons or fermions in a one-dimensional harmonic trap: closed forms of the partition function

Two identical, non-interacting particles in the same internal state move in a one-dimensional harmonic trap with levels ħω(n + 1/2), n = 0, 1, 2, …, in equilibrium at temperature T. The symbol q is the Boltzmann factor of one level spacing, exp(−ħω/(k_B T)), so physically 0 < q < 1. The one-particle partition function is Z₁(q) = √q/(1 − q). Projecting onto symmetric or antisymmetric states gives the canonical two-particle partition function Z₂ = [Z₁(q)² ± Z₁(q²)]/2, with + for bosons and − for fermions. Here Z₁(q)² = q/(1 − q)² is the direct term and Z₁(q²) = q/(1 − q²) is the exchange term. These expressions are taken as given. The theorems prove the algebra that brings Z₂ into product form, for real q > 0 with nonzero denominators.
-/

open Real

namespace TwoIdealBosonsOrFermionsIn

/-- For two bosons, half the sum of the direct term q/(1 − q)² and the exchange term q/(1 − q²) equals q/((1 − q)(1 − q²)). -/
theorem two_boson_partition_function_product_form (q : ℝ) (hq : 0 < q) (hne : (1 - q) ^ 2 ≠ 0) (hne1 : 1 - q ^ 2 ≠ 0)
    (hne2 : (1 - q) * (1 - q ^ 2) ≠ 0) :
    (q / (1 - q) ^ 2 + q / (1 - q ^ 2)) / 2 = q / ((1 - q) * (1 - q ^ 2)) := by
  grind

/-- For two fermions, half the difference between the direct term q/(1 − q)² and the exchange term q/(1 − q²) equals q²/((1 − q)(1 − q²)). -/
theorem two_fermion_partition_function_product_form (q : ℝ) (hq : 0 < q) (hne : (1 - q) ^ 2 ≠ 0) (hne1 : 1 - q ^ 2 ≠ 0)
    (hne2 : (1 - q) * (1 - q ^ 2) ≠ 0) :
    (q / (1 - q) ^ 2 - q / (1 - q ^ 2)) / 2 = q ^ 2 / ((1 - q) * (1 - q ^ 2)) := by
  grind

end TwoIdealBosonsOrFermionsIn
